import Mathlib

/-!
# Facet width from isotherm curvature and undercooling

A crystal grows steadily at speed vv. A flat facet, normal to the growth axis, lies hh behind the apex of a convex spherical melting isotherm of radius Rr and ends where its undercooling vanishes. Its greatest undercooling is dT, its diameter w; r is distance from the axis unless stated otherwise. Gg is the normal temperature gradient at the isotherm; for a prescribed linear profile, hh = dT/Gg.

With heat conduction, crystal and melt have conductivities ks, kl and undisturbed gradients Gs, Gl. With latent heat LL per crystal volume, ks·Gs − kl·Gl = LL·vv. The facet's temperature disturbance obeys Laplace's equation; q is a Fourier component's wavenumber, x position along the interface, z normal distance into the melt. To first order, Geff = (ks·Gs + kl·Gl)/(ks + kl) replaces Gg, and narrow facets have w = √(8·Rr·dT/Geff).
-/

open Real

namespace FacetWidthFromIsothermCurvatureAnd

/-- The undercooling along the facet in the prescribed linear profile, Gg·(Rr − √(r² + (Rr − hh)²)), has the derivative −Gg·r/√(r² + (Rr − hh)²) with respect to r, for r > 0. -/
theorem radial_derivative_of_facet_undercooling (r Rr Gg hh : ℝ) (hr : 0 < r) (hRr : 0 < Rr) (hGg : 0 < Gg) (hhh : 0 < hh)
    (hne : √(r ^ 2 + (Rr - hh) ^ 2) ≠ 0) :
    deriv (fun r ↦ Gg * (Rr - √(r ^ 2 + (Rr - hh) ^ 2))) r = (-Gg) * r / √(r ^ 2 + (Rr - hh) ^ 2) := by
  have hder : HasDerivAt (fun r ↦ Gg * (Rr - √(r ^ 2 + (Rr - hh) ^ 2))) _ r :=
    (((((hasDerivAt_id' _).fun_pow 2).add_const ((Rr - hh) ^ 2)).sqrt (by positivity)).const_sub Rr).const_mul Gg
  rw [hder.deriv]
  ring

/-- The squared diameter 4·(Rr² − (Rr − dT/Gg)²) of the circle in which the facet plane cuts the isotherm equals 8·Rr·dT/Gg − 4·(dT/Gg)². -/
theorem squared_facet_width_expanded (Rr Gg dT : ℝ) (hRr : 0 < Rr) (hGg : 0 < Gg) (hdT : 0 < dT) :
    4 * (Rr ^ 2 - (Rr - dT / Gg) ^ 2) = 8 * Rr * dT / Gg - 4 * (dT / Gg) ^ 2 := by
  ring

/-- With the dimensionless undercooling ε = dT/(Gg·Rr) and the squared narrow-facet width w₀² = 8·Rr·dT/Gg, the size ε/4 of the leading relative correction to the width equals w₀²/(32·Rr²). -/
theorem width_correction_in_terms_of_leading_width (Rr Gg dT : ℝ) (hRr : 0 < Rr) (hGg : 0 < Gg) (hdT : 0 < dT) :
    dT / (Gg * Rr) / 4 = 8 * Rr * dT / Gg / (32 * Rr ^ 2) := by
  field_simp
  ring

/-- Here r is the distance from the centre of the sphere. The spherically symmetric profile Gg·Rr·(1 − Rr/r) of the temperature above the melting point has the derivative Gg with respect to r on the melting isotherm r = Rr. -/
theorem spherical_laplace_profile_gradient_at_isotherm (Rr Gg : ℝ) (hRr : 0 < Rr) (hGg : 0 < Gg) :
    deriv (fun r ↦ Gg * Rr * (1 - Rr / r)) Rr = Gg := by
  have hder : HasDerivAt (fun r ↦ Gg * Rr * (1 - Rr / r)) _ Rr :=
    (((hasDerivAt_const _ Rr).fun_div (hasDerivAt_id' _) (by positivity)).const_sub 1).const_mul (Gg * Rr)
  rw [hder.deriv]
  field_simp
  ring

/-- Per unit amplitude of interface displacement, take the temperature disturbances −kl·(Gs − Gl)/(ks + kl)·exp(q·z)·cos(q·x) in the crystal and ks·(Gs − Gl)/(ks + kl)·exp(−q·z)·cos(q·x) in the melt. At z = 0, the conductivity times the derivative of the disturbance with respect to z is the same in both phases. -/
theorem disturbance_heat_flux_continuous_at_interface (q Gs Gl ks kl x : ℝ) (hq : 0 < q) (hGs : 0 < Gs) (hGl : 0 < Gl) (hks : 0 < ks)
    (hkl : 0 < kl) :
    ks * deriv (fun z ↦ (-kl) * (Gs - Gl) / (ks + kl) * exp (q * z) * cos (q * x)) 0 = kl * deriv (fun z ↦ ks * (Gs - Gl) / (ks + kl) * exp ((-q) * z) * cos (q * x)) 0 := by
  have hder1 : HasDerivAt (fun z ↦ (-kl) * (Gs - Gl) / (ks + kl) * exp (q * z) * cos (q * x)) _ 0 :=
    (((hasDerivAt_id' _).const_mul q).exp.const_mul ((-kl) * (Gs - Gl) / (ks + kl))).mul_const (cos (q * x))
  have hder2 : HasDerivAt (fun z ↦ ks * (Gs - Gl) / (ks + kl) * exp ((-q) * z) * cos (q * x)) _ 0 :=
    (((hasDerivAt_id' _).const_mul (-q)).exp.const_mul (ks * (Gs - Gl) / (ks + kl))).mul_const (cos (q * x))
  rw [hder1.deriv, hder2.deriv]
  ring

/-- Inserting the crystal gradient Gs = (kl·Gl + LL·vv)/ks from the heat balance into the effective gradient (ks·Gs + kl·Gl)/(ks + kl) gives (2·kl·Gl + LL·vv)/(ks + kl). -/
theorem effective_gradient_from_melt_gradient_and_latent_heat (Gl ks kl vv LL : ℝ) (hGl : 0 < Gl) (hks : 0 < ks) (hkl : 0 < kl) (hvv : 0 < vv)
    (hLL : 0 < LL) :
    (ks * ((kl * Gl + LL * vv) / ks) + kl * Gl) / (ks + kl) = (2 * kl * Gl + LL * vv) / (ks + kl) := by
  field_simp
  ring

/-- The expression 1/p − LL·vv/(2·kl·Gl + LL·vv) vanishes at p = 1 + 2·kl·Gl/(LL·vv). For a growth law vv ∝ dT^p, this expression stands for 2·d(ln w)/d(ln vv), twice the derivative of the logarithm of the facet width with respect to the logarithm of the growth speed, at fixed Rr and Gl. -/
theorem width_speed_sensitivity_vanishes_at_threshold_exponent (Gl kl vv LL : ℝ) (hGl : 0 < Gl) (hkl : 0 < kl) (hvv : 0 < vv) (hLL : 0 < LL) :
    1 / (1 + 2 * kl * Gl / (LL * vv)) - LL * vv / (2 * kl * Gl + LL * vv) = 0 := by
  field_simp
  ring

end FacetWidthFromIsothermCurvatureAnd
